import Mathlib

/-!
# Slope at the nucleus of an s orbital in a Slater basis

In atomic units, the cusp condition at a nucleus of charge Z requires an s orbital φ to obey −φ′(0) = Zφ(0), the prime denoting the derivative in the distance r from the nucleus. Here φ is a sum of Slater functions of types 1s, 2s and 3s: decaying exponentials times 1, r and r². Coefficients include normalisation factors, and all coefficients and exponents are assumed positive.

In the first theorem, x1 and x2 are the coefficients of two 1s functions with exponents w and q, g is that of a 2s function with exponent m, and X is that of a 3s function with exponent s. In the second, the orbital is scaled so that its 1s function, with exponent w, has coefficient 1; g and q are then the coefficient and exponent of a 3s function.
-/

open Real

namespace SlopeAtTheNucleusOfAn

/-- For a sum of two 1s functions, a 2s function and a 3s function, minus the radial slope at the nucleus is x1·w + x2·q − g. Each 1s function contributes its coefficient times its exponent, the 2s function minus its coefficient, and the 3s function nothing. -/
theorem neg_slope_at_nucleus_of_1s_1s_2s_3s_sum (w g m q s X x1 x2 : ℝ) (hw : 0 < w) (hg : 0 < g) (hm : 0 < m) (hq : 0 < q) (hs : 0 < s)
    (hX : 0 < X) (hx1 : 0 < x1) (hx2 : 0 < x2) :
    -deriv (fun r ↦ x1 * exp ((-w) * r) + x2 * exp ((-q) * r) + g * r * exp ((-m) * r) + X * r ^ 2 * exp ((-s) * r)) 0 = x1 * w + x2 * q - g := by
  have hder : HasDerivAt (fun r ↦ x1 * exp ((-w) * r) + x2 * exp ((-q) * r) + g * r * exp ((-m) * r) + X * r ^ 2 * exp ((-s) * r)) _ 0 :=
    (((((hasDerivAt_id' _).const_mul (-w)).exp.const_mul x1).fun_add (((hasDerivAt_id' _).const_mul (-q)).exp.const_mul x2)).fun_add (((hasDerivAt_id' _).const_mul g).fun_mul ((hasDerivAt_id' _).const_mul (-m)).exp)).fun_add ((((hasDerivAt_id' _).fun_pow 2).const_mul X).fun_mul ((hasDerivAt_id' _).const_mul (-s)).exp)
  rw [hder.deriv]
  simp
  ring

/-- For a 1s function with coefficient 1 plus a 3s function, minus the radial slope at the nucleus equals the 1s exponent w, whatever the positive coefficient g and exponent q of the 3s function. -/
theorem neg_slope_at_nucleus_of_1s_3s_sum_eq_1s_exponent (w g q : ℝ) (hw : 0 < w) (hg : 0 < g) (hq : 0 < q) :
    -deriv (fun r ↦ exp ((-w) * r) + g * r ^ 2 * exp ((-q) * r)) 0 = w := by
  have hder : HasDerivAt (fun r ↦ exp ((-w) * r) + g * r ^ 2 * exp ((-q) * r)) _ 0 :=
    ((hasDerivAt_id' _).const_mul (-w)).exp.fun_add ((((hasDerivAt_id' _).fun_pow 2).const_mul g).fun_mul ((hasDerivAt_id' _).const_mul (-q)).exp)
  rw [hder.deriv]
  norm_num

end SlopeAtTheNucleusOfAn
